import Mathlib

/-!
# Density of states at the Fermi level in two and three dimensions

The linear specific-heat coefficient of a normal Fermi liquid is proportional to N(0), the density of quasiparticle states at the Fermi level, counting both spins. N(0) is the derivative of the particle density n with respect to the energy up to which states are filled. For a single valley with Fermi wavevector k_F, the density is taken to be n = k_F²/(2π) per area in two dimensions and n = k_F³/(3π²) per volume in three.

The theorems take a parabolic dispersion with constant effective mass. The symbol M is the effective mass m*, b is the reduced Planck constant ħ, and x is the Fermi energy measured from the bottom of the band; all three are positive. Thus x = b²k_F²/(2M), that is, k_F = √(2Mx/b²). Derivatives are taken with respect to x at fixed M and b.
-/

open Real

namespace DensityOfStatesAtTheFermi

/-- For a parabolic band in two dimensions, the derivative of the density n = k_F²/(2π) with respect to the Fermi energy is m*/(πħ²). -/
theorem density_of_states_parabolic_band_2d (x M b : ℝ) (hx : 0 < x) (hM : 0 < M) (hb : 0 < b) :
    deriv (fun x ↦ 2 * M * x / b ^ 2 / (2 * π)) x = M / (π * b ^ 2) := by
  have hder : HasDerivAt (fun x ↦ 2 * M * x / b ^ 2 / (2 * π)) _ x :=
    (((hasDerivAt_id' _).const_mul (2 * M)).div_const (b ^ 2)).div_const (2 * π)
  rw [hder.deriv]
  ring

/-- For a parabolic band in three dimensions, the derivative of the density n = k_F³/(3π²) with respect to the Fermi energy is m*k_F/(π²ħ²). -/
theorem density_of_states_parabolic_band_3d (x M b : ℝ) (hx : 0 < x) (hM : 0 < M) (hb : 0 < b) :
    deriv (fun x ↦ (√(2 * M * x / b ^ 2)) ^ 3 / (3 * π ^ 2)) x = M * √(2 * M * x / b ^ 2) / (π ^ 2 * b ^ 2) := by
  have hder : HasDerivAt (fun x ↦ (√(2 * M * x / b ^ 2)) ^ 3 / (3 * π ^ 2)) _ x :=
    (((((hasDerivAt_id' _).const_mul (2 * M)).div_const (b ^ 2)).sqrt (by positivity)).fun_pow 3).div_const (3 * π ^ 2)
  rw [hder.deriv]
  field_simp
  ring

end DensityOfStatesAtTheFermi
